import Mathlib

/-!
# Stokes deconvolution: first-order error of the quotient and the exponent of a Gaussian convolution

A linear, shift-invariant diffractometer records the profile h(s) = ∫ f(u) g(s − u) du, where f is the specimen profile and g the instrumental response. Here s = 2 sin θ/λ − 1/d, with scattering angle 2θ, wavelength λ and plane spacing d. The Fourier coefficients obey the Stokes quotient F = H/G wherever G ≠ 0.

In the first theorem, aa and bb are H and G, pa and pb are their errors δH and δG, all taken real and positive, and x scales both errors.

In the second, f and g are Gaussians of the form exp(−πs²/β²)/β, with integral breadth β (area divided by peak height). There aa and bb are the breadths β_f and β_g, sv is the position s in the recorded profile, and u is the position in the specimen profile.
-/

open Real

namespace StokesDeconvolutionFirstOrderErrorOf

/-- For real, positive H, G, δH and δG, the derivative of (H + x δH)/(G + x δG) with respect to x at x = 0 is (δH − F δG)/G, where F = H/G. This is the first-order error of the Stokes quotient. -/
theorem stokes_quotient_first_order_error (aa bb pa pb : ℝ) (haa : 0 < aa) (hbb : 0 < bb) (hpa : 0 < pa) (hpb : 0 < pb)
    (hne : bb + 0 * pb ≠ 0) :
    deriv (fun x ↦ (aa + x * pa) / (bb + x * pb)) 0 = (pa - aa / bb * pb) / bb := by
  have hder : HasDerivAt (fun x ↦ (aa + x * pa) / (bb + x * pb)) _ 0 :=
    (((hasDerivAt_id' _).mul_const pa).const_add aa).fun_div (((hasDerivAt_id' _).mul_const pb).const_add bb) (by positivity)
  rw [hder.deriv]
  field_simp
  ring

/-- For positive breadths and B² = β_f² + β_g², the exponent of the Gaussian product f(u) g(s − u), divided by −π, satisfies u²/β_f² + (s − u)²/β_g² = [B²/(β_f² β_g²)] (u − β_f² s/B²)² + s²/B². -/
theorem gaussian_convolution_exponent_completed_square (u sv aa bb : ℝ) (haa : 0 < aa) (hbb : 0 < bb) :
    u ^ 2 / aa ^ 2 + (sv - u) ^ 2 / bb ^ 2 = (aa ^ 2 + bb ^ 2) / (aa ^ 2 * bb ^ 2) * (u - aa ^ 2 * sv / (aa ^ 2 + bb ^ 2)) ^ 2 + sv ^ 2 / (aa ^ 2 + bb ^ 2) := by
  field_simp
  ring

end StokesDeconvolutionFirstOrderErrorOf
